import Mathlib

/-!
# Critical Cu₆Sn₅ thickness for the appearance of Cu₃Sn

An isothermal planar joint Cu | Cu₃Sn | Cu₆Sn₅ | Sn has ns atoms per volume throughout, quasi-steady diffusion, linear interface reactions and no nucleation barrier. Cu₃Sn and Cu₆Sn₅ have Cu fractions cb = 3/4, cg = 6/11 and carry Cu fluxes Jb, Jg toward Sn. Interface velocities toward Sn, v1, v2, v3 (left to right), follow from Cu balances. Both r and rs denote (1 − cg)/(1 − cb); A = 1/cg + 1/(1 − cg) = 121/30.

At Cu₆Sn₅ thickness x, Jg = ks·Cs/(1 + x·ks/Ds), with interdiffusion coefficient Ds, effective interface reaction coefficient ks and equilibrium Cu concentration drop Cs. Cu₃Sn's counterparts of ks and Cs are ps and Bs; at zero thickness Jb = ps·Bs. With Qs = ks·Cs/(rs·ps·Bs), the critical Cu₆Sn₅ thickness is Xs = (Ds/ks)(Qs − 1). Ls = Ds·Cs/(rs·ps·Bs) and ls = Ds/ks are lengths.
-/

open Real

namespace CriticalCuSnThicknessForThe

/-- The Cu₃Sn layer's thickness changes at the rate v2 − v1, and ns times this rate equals (r·Jb − Jg)/(cb − cg). -/
theorem cu3sn_growth_rate (Jb Jg ns cb cg r v1 v2 : ℝ) (hJb : 0 < Jb) (hJg : 0 < Jg) (hns : 0 < ns)
    (hne : 1 - cb ≠ 0) (hne1 : ns * (1 - cb) ≠ 0) (hne2 : ns * (cb - cg) ≠ 0)
    (hne3 : cb - cg ≠ 0) (ecb : cb = 3 / 4) (ecg : cg = 6 / 11)
    (er : r = (1 - cg) / (1 - cb)) (ev1 : v1 = (-Jb) / (ns * (1 - cb)))
    (ev2 : v2 = (Jb - Jg) / (ns * (cb - cg))) :
    ns * (v2 - v1) = (r * Jb - Jg) / (cb - cg) := by
  subst ev2 ev1 er ecg ecb
  field_simp
  ring

/-- Beside Cu₃Sn, the Cu₆Sn₅ layer's thickness changes at the rate v3 − v2, and ns times this rate equals ((cb/cg)·Jg − Jb)/(cb − cg). -/
theorem cu6sn5_growth_rate_beside_cu3sn (Jb Jg ns cb cg v2 v3 : ℝ) (hJb : 0 < Jb) (hJg : 0 < Jg) (hns : 0 < ns)
    (hne : ns * (cb - cg) ≠ 0) (hne1 : cb - cg ≠ 0) (ecb : cb = 3 / 4) (ecg : cg = 6 / 11)
    (ev2 : v2 = (Jb - Jg) / (ns * (cb - cg))) (ev3 : v3 = Jg / (ns * cg)) :
    ns * (v3 - v2) = (cb / cg * Jg - Jb) / (cb - cg) := by
  subst ev3 ev2 ecg ecb
  field_simp
  ring

/-- The rate of change of the Cu content of the pure Cu and the Cu₃Sn layer together is equal and opposite to that of the Cu₆Sn₅ layer. -/
theorem interface_motion_conserves_copper (Jb Jg ns cb cg v1 v2 v3 : ℝ) (hJb : 0 < Jb) (hJg : 0 < Jg) (hns : 0 < ns)
    (hne : ns * (1 - cb) ≠ 0) (hne1 : ns * (cb - cg) ≠ 0) (ecb : cb = 3 / 4)
    (ecg : cg = 6 / 11) (ev1 : v1 = (-Jb) / (ns * (1 - cb)))
    (ev2 : v2 = (Jb - Jg) / (ns * (cb - cg))) (ev3 : v3 = Jg / (ns * cg)) :
    v1 + cb * (v2 - v1) = (-cg) * (v3 - v2) := by
  subst ev3 ev2 ev1 ecg ecb
  ring

/-- With Jb = Jg/r, the flux at which the Cu₃Sn thickness does not change, ns times the growth rate of Cu₆Sn₅ equals A·Jg. -/
theorem cu6sn5_growth_rate_at_stationary_cu3sn_thickness (Jg ns A cb cg r : ℝ) (hJg : 0 < Jg) (hns : 0 < ns) (hne : 1 - cb ≠ 0)
    (hne1 : ns * (3 / 4 - 6 / 11) ≠ 0) (hne2 : r ≠ 0) (eA : A = 121 / 30) (ecb : cb = 3 / 4)
    (ecg : cg = 6 / 11) (er : r = (1 - cg) / (1 - cb)) :
    ns * (Jg / (ns * (6 / 11)) - (Jg / r - Jg) / (ns * (3 / 4 - 6 / 11))) = A * Jg := by
  subst er ecg ecb eA
  field_simp
  ring

/-- At the thickness Xs, the Cu flux through Cu₆Sn₅ equals rs times the flux ps·Bs through a Cu₃Sn layer of zero thickness. -/
theorem cu6sn5_flux_at_critical_thickness (Ds ks Cs ps Bs rs Xs : ℝ) (hDs : 0 < Ds) (hks : 0 < ks) (hCs : 0 < Cs) (hps : 0 < ps)
    (hBs : 0 < Bs) (hrs : 0 < rs) (hne : 1 + Xs * ks / Ds ≠ 0)
    (eXs : Xs = Ds / ks * (ks * Cs / (rs * ps * Bs) - 1)) :
    ks * Cs / (1 + Xs * ks / Ds) = rs * ps * Bs := by
  subst eXs
  field_simp
  ring

/-- The critical thickness Xs equals the difference Ls − ls. -/
theorem critical_thickness_eq_difference_of_lengths (Ds ks Cs ps Bs rs Ls Xs ls : ℝ) (hDs : 0 < Ds) (hks : 0 < ks) (hCs : 0 < Cs)
    (hps : 0 < ps) (hBs : 0 < Bs) (hrs : 0 < rs) (eLs : Ls = Ds * Cs / (rs * ps * Bs))
    (eXs : Xs = Ds / ks * (ks * Cs / (rs * ps * Bs) - 1)) (els : ls = Ds / ks) :
    Xs = Ls - ls := by
  subst els eXs eLs
  field_simp

/-- For nonzero Xs, the logarithmic sensitivity (Ds/Xs)·∂Xs/∂Ds of the critical thickness to the interdiffusion coefficient of Cu₆Sn₅ is 1. -/
theorem sensitivity_to_cu6sn5_diffusion_coefficient (Ds ks Cs ps Bs rs Xs : ℝ) (hDs : 0 < Ds) (hks : 0 < ks) (hCs : 0 < Cs) (hps : 0 < ps)
    (hBs : 0 < Bs) (hrs : 0 < rs) (hne : Xs ≠ 0)
    (eXs : Xs = Ds / ks * (ks * Cs / (rs * ps * Bs) - 1)) :
    Ds * deriv (fun Ds ↦ Ds / ks * (ks * Cs / (rs * ps * Bs) - 1)) Ds / Xs = 1 := by
  subst eXs
  have hder : HasDerivAt (fun Ds ↦ Ds / ks * (ks * Cs / (rs * ps * Bs) - 1)) _ Ds :=
    ((hasDerivAt_id' _).div_const ks).mul_const (ks * Cs / (rs * ps * Bs) - 1)
  rw [hder.deriv]
  grind

/-- For nonzero Xs, the logarithmic sensitivity (ks/Xs)·∂Xs/∂ks of the critical thickness to the interface reaction coefficient of Cu₆Sn₅ is 1/(Qs − 1). -/
theorem sensitivity_to_cu6sn5_reaction_coefficient (Ds ks Cs ps Bs rs Qs Xs : ℝ) (hDs : 0 < Ds) (hks : 0 < ks) (hCs : 0 < Cs) (hps : 0 < ps)
    (hBs : 0 < Bs) (hrs : 0 < rs) (hne : Xs ≠ 0) (hne1 : Qs - 1 ≠ 0)
    (eQs : Qs = ks * Cs / (rs * ps * Bs))
    (eXs : Xs = Ds / ks * (ks * Cs / (rs * ps * Bs) - 1)) :
    ks * deriv (fun ks ↦ Ds / ks * (ks * Cs / (rs * ps * Bs) - 1)) ks / Xs = 1 / (Qs - 1) := by
  subst eXs eQs
  have hder : HasDerivAt (fun ks ↦ Ds / ks * (ks * Cs / (rs * ps * Bs) - 1)) _ ks :=
    ((hasDerivAt_const _ Ds).fun_div (hasDerivAt_id' _) (by positivity)).fun_mul ((((hasDerivAt_id' _).mul_const Cs).div_const (rs * ps * Bs)).sub_const 1)
  rw [hder.deriv]
  field_simp
  ring

/-- For nonzero Xs, the logarithmic sensitivity (Cs/Xs)·∂Xs/∂Cs of the critical thickness to the equilibrium Cu concentration drop across Cu₆Sn₅ is Qs/(Qs − 1). -/
theorem sensitivity_to_cu6sn5_concentration_drop (Ds ks Cs ps Bs rs Qs Xs : ℝ) (hDs : 0 < Ds) (hks : 0 < ks) (hCs : 0 < Cs) (hps : 0 < ps)
    (hBs : 0 < Bs) (hrs : 0 < rs) (hne : Xs ≠ 0) (hne1 : Qs - 1 ≠ 0)
    (eQs : Qs = ks * Cs / (rs * ps * Bs))
    (eXs : Xs = Ds / ks * (ks * Cs / (rs * ps * Bs) - 1)) :
    Cs * deriv (fun Cs ↦ Ds / ks * (ks * Cs / (rs * ps * Bs) - 1)) Cs / Xs = Qs / (Qs - 1) := by
  subst eXs eQs
  have hder : HasDerivAt (fun Cs ↦ Ds / ks * (ks * Cs / (rs * ps * Bs) - 1)) _ Cs :=
    ((((hasDerivAt_id' _).const_mul ks).div_const (rs * ps * Bs)).sub_const 1).const_mul (Ds / ks)
  rw [hder.deriv]
  field_simp

/-- For nonzero Xs, the logarithmic sensitivity (ps/Xs)·∂Xs/∂ps of the critical thickness to the interface reaction coefficient of Cu₃Sn is −Qs/(Qs − 1). -/
theorem sensitivity_to_cu3sn_reaction_coefficient (Ds ks Cs ps Bs rs Qs Xs : ℝ) (hDs : 0 < Ds) (hks : 0 < ks) (hCs : 0 < Cs) (hps : 0 < ps)
    (hBs : 0 < Bs) (hrs : 0 < rs) (hne : Xs ≠ 0) (hne1 : Qs - 1 ≠ 0)
    (eQs : Qs = ks * Cs / (rs * ps * Bs))
    (eXs : Xs = Ds / ks * (ks * Cs / (rs * ps * Bs) - 1)) :
    ps * deriv (fun ps ↦ Ds / ks * (ks * Cs / (rs * ps * Bs) - 1)) ps / Xs = (-Qs) / (Qs - 1) := by
  subst eXs eQs
  have hder : HasDerivAt (fun ps ↦ Ds / ks * (ks * Cs / (rs * ps * Bs) - 1)) _ ps :=
    (((hasDerivAt_const _ (ks * Cs)).fun_div (((hasDerivAt_id' _).const_mul rs).mul_const Bs) (by positivity)).sub_const 1).const_mul (Ds / ks)
  rw [hder.deriv]
  field_simp
  ring

/-- For nonzero Xs, the logarithmic sensitivity (Bs/Xs)·∂Xs/∂Bs of the critical thickness to the equilibrium Cu concentration drop across Cu₃Sn is −Qs/(Qs − 1). -/
theorem sensitivity_to_cu3sn_concentration_drop (Ds ks Cs ps Bs rs Qs Xs : ℝ) (hDs : 0 < Ds) (hks : 0 < ks) (hCs : 0 < Cs) (hps : 0 < ps)
    (hBs : 0 < Bs) (hrs : 0 < rs) (hne : Xs ≠ 0) (hne1 : Qs - 1 ≠ 0)
    (eQs : Qs = ks * Cs / (rs * ps * Bs))
    (eXs : Xs = Ds / ks * (ks * Cs / (rs * ps * Bs) - 1)) :
    Bs * deriv (fun Bs ↦ Ds / ks * (ks * Cs / (rs * ps * Bs) - 1)) Bs / Xs = (-Qs) / (Qs - 1) := by
  subst eXs eQs
  have hder : HasDerivAt (fun Bs ↦ Ds / ks * (ks * Cs / (rs * ps * Bs) - 1)) _ Bs :=
    (((hasDerivAt_const _ (ks * Cs)).fun_div ((hasDerivAt_id' _).const_mul (rs * ps)) (by positivity)).sub_const 1).const_mul (Ds / ks)
  rw [hder.deriv]
  field_simp
  ring

end CriticalCuSnThicknessForThe
